import Mathlib

/-!
# Capacitance per volume of stacked coaxial DRAM capacitors

Parallel coaxial capacitors form an unbounded square lattice. Each has a metal rod of radius u, an oxide shell of thickness w and an outer electrode of thickness z per cell, so the pitch is 2(u + w + z). The electrodes are ideal conductors, the oxide is a uniform linear dielectric of permittivity ε, and end effects are neglected.

With Λ = log(1 + w/u), the natural logarithm, the capacitance per length is 2πε/Λ. Dividing by the squared pitch gives the capacitance per volume. At voltage V the largest field, at the rod surface, is V/(uΛ). The flat estimate replaces the shell by a plate capacitor of width 2π(u + w/2) and thickness w, giving the capacitance per volume πε(u + w/2)/(2w(u + w + z)²).

In the theorems, capacitances are divided by ε, s is a dimensionless scale factor, and u, w, z, s are positive.
-/

open Real

namespace CapacitancePerVolumeOfStackedCoaxial

/-- The capacitance per length 2π/Λ divided by the squared pitch equals π/(2(u + w + z)²Λ). -/
theorem capacitance_per_volume_formula (u w z : ℝ) (hu : 0 < u) (hw : 0 < w) (hz : 0 < z) (hne : log (1 + w / u) ≠ 0)
    (hne1 : 2 * (u + w + z) ^ 2 * log (1 + w / u) ≠ 0) :
    2 * π / log (1 + w / u) / (2 * (u + w + z)) ^ 2 = π / (2 * (u + w + z) ^ 2 * log (1 + w / u)) := by
  field_simp

/-- The radius-dependent factor (u + w/2)/(u + w + z)² of the flat estimate has the derivative (z − u)/(u + w + z)³ with respect to the rod radius u. -/
theorem flat_estimate_factor_deriv_radius (u w z : ℝ) (hu : 0 < u) (hw : 0 < w) (hz : 0 < z) :
    deriv (fun u ↦ (u + w / 2) / (u + w + z) ^ 2) u = (z - u) / (u + w + z) ^ 3 := by
  have hder : HasDerivAt (fun u ↦ (u + w / 2) / (u + w + z) ^ 2) _ u :=
    ((hasDerivAt_id' _).add_const (w / 2)).fun_div ((((hasDerivAt_id' _).add_const w).add_const z).fun_pow 2) (by positivity)
  rw [hder.deriv]
  field_simp
  ring

/-- When the rod radius equals the outer electrode thickness z, the flat estimate of the capacitance per volume is π/(4w(2z + w)). -/
theorem flat_estimate_at_radius_eq_outer_thickness (w z : ℝ) (hw : 0 < w) (hz : 0 < z) :
    π * (z + w / 2) / (2 * w * (z + w + z) ^ 2) = π / (4 * w * (2 * z + w)) := by
  field_simp
  ring

/-- The logarithm Λ of the ratio of outer to inner oxide radius has the derivative −w/(u(u + w)) with respect to the rod radius u. -/
theorem log_radius_ratio_deriv_radius (u w : ℝ) (hu : 0 < u) (hw : 0 < w) :
    deriv (fun u ↦ log (1 + w / u)) u = (-w) / (u * (u + w)) := by
  have hder : HasDerivAt (fun u ↦ log (1 + w / u)) _ u :=
    (((hasDerivAt_const _ w).fun_div (hasDerivAt_id' _) (by positivity)).const_add 1).log (by positivity)
  rw [hder.deriv]
  field_simp
  ring

/-- The logarithmic derivative of the capacitance per volume with respect to the rod radius u is w²(z/w − g(u/w))/(u(u + w)(u + w + z)Λ), where g(x) = 2x(x + 1) log(1 + 1/x) − x − 1. -/
theorem log_capacitance_per_volume_deriv_radius (u w z : ℝ) (hu : 0 < u) (hw : 0 < w) (hz : 0 < z)
    (hne : 2 * (u + w + z) ^ 2 * log (1 + w / u) ≠ 0)
    (hne1 : u * (u + w) * (u + w + z) * log (1 + w / u) ≠ 0) :
    deriv (fun u ↦ log (π / (2 * (u + w + z) ^ 2 * log (1 + w / u)))) u = w ^ 2 * (z / w - (2 * (u / w) * (u / w + 1) * log (1 + w / u) - u / w - 1)) / (u * (u + w) * (u + w + z) * log (1 + w / u)) := by
  have hder : HasDerivAt (fun u ↦ log (π / (2 * (u + w + z) ^ 2 * log (1 + w / u)))) _ u :=
    ((hasDerivAt_const _ π).fun_div ((((((hasDerivAt_id' _).add_const w).add_const z).fun_pow 2).const_mul 2).fun_mul ((((hasDerivAt_const _ w).fun_div (hasDerivAt_id' _) (by positivity)).const_add 1).log (by positivity))) hne).log (by positivity)
  rw [hder.deriv]
  field_simp
  ring

/-- The length uΛ, the ratio of the voltage to the largest field in the oxide, has the derivative Λ − w/(u + w) with respect to the rod radius u. -/
theorem voltage_to_peak_field_ratio_deriv_radius (u w : ℝ) (hu : 0 < u) (hw : 0 < w) :
    deriv (fun u ↦ u * log (1 + w / u)) u = log (1 + w / u) - w / (u + w) := by
  have hder : HasDerivAt (fun u ↦ u * log (1 + w / u)) _ u :=
    (hasDerivAt_id' _).fun_mul ((((hasDerivAt_const _ w).fun_div (hasDerivAt_id' _) (by positivity)).const_add 1).log (by positivity))
  rw [hder.deriv]
  field_simp
  ring

/-- Multiplying the rod radius, the oxide thickness and the outer electrode thickness by the same factor s divides the capacitance per volume by s². -/
theorem capacitance_per_volume_inverse_square_scaling (u w z s : ℝ) (hu : 0 < u) (hw : 0 < w) (hz : 0 < z) (hs : 0 < s)
    (hne : 2 * (s * u + s * w + s * z) ^ 2 * log (1 + s * w / (s * u)) ≠ 0)
    (hne1 : 2 * (u + w + z) ^ 2 * log (1 + w / u) ≠ 0) :
    π / (2 * (s * u + s * w + s * z) ^ 2 * log (1 + s * w / (s * u))) = π / (2 * (u + w + z) ^ 2 * log (1 + w / u)) / s ^ 2 := by
  field_simp

end CapacitancePerVolumeOfStackedCoaxial
